import Mathlib

/-!
# Rate equations and threshold of photon-avalanche upconversion

The pump excites optical centres from level 1 to 2 at rate p1 and from 2 to 3 at rate p2. Decay rates are a2 (2→1), a31 (3→1) and a32 (3→2). Cross relaxation takes one centre each from levels 3 and 1 to level 2, with ks·n1·n3 events per centre and time; dk = ks − a31 > 0. Other processes are neglected. The level fractions n1 = 1 − n2 − n3, n2 and n3 have time derivatives F1, F2 and F3. For p1 = 0, the unexcited state becomes unstable when p2 exceeds pth. The excited fraction is uu = n2 + n3, and Ys is the n3 that makes F3 zero at given uu. Qs = p2 + a31 + a32 + ks·(1 − uu). The quadratic Ps = c0s + c1s·uu − bs·uu² vanishes at the steady state.
-/

open Real

namespace RateEquationsAndThresholdOfPhoton

/-- The time derivatives of the three level fractions add to zero. -/
theorem level_fraction_rates_sum_to_zero (a2 a31 a32 dk p1 p2 n2 n3 ks F1 F2 F3 : ℝ) (ha2 : 0 < a2) (ha31 : 0 < a31)
    (ha32 : 0 < a32) (hdk : 0 < dk) (hp1 : 0 < p1) (hp2 : 0 < p2) (hn2 : 0 < n2)
    (hn3 : 0 < n3) (eks : ks = a31 + dk)
    (eF1 : F1 = (-p1) * (1 - n2 - n3) + a2 * n2 + a31 * n3 - ks * (1 - n2 - n3) * n3)
    (eF2 : F2 = p1 * (1 - n2 - n3) - (a2 + p2) * n2 + a32 * n3 + 2 * ks * (1 - n2 - n3) * n3)
    (eF3 : F3 = p2 * n2 - (a31 + a32) * n3 - ks * (1 - n2 - n3) * n3) :
    F1 + F2 + F3 = 0 := by
  subst eF3 eF2 eF1 eks
  ring

/-- At the threshold pump rate, and with nearly all centres in level 1, a centre in level 2 is replaced on average by exactly one centre in level 2. -/
theorem replacement_number_at_threshold_eq_one (a2 a31 a32 dk ks pth : ℝ) (ha2 : 0 < a2) (ha31 : 0 < a31) (ha32 : 0 < a32)
    (hdk : 0 < dk) (eks : ks = a31 + dk) (epth : pth = a2 * (ks + a31 + a32) / dk) :
    pth / (pth + a2) * (2 * ks + a32) / (ks + a31 + a32) = 1 := by
  subst epth eks
  field_simp
  ring

/-- When the fraction in level 3 is Ys, the time derivative of the excited fraction multiplied by Qs equals the quadratic Ps. -/
theorem excited_fraction_rate_mul_denominator_eq_quadratic (a2 a31 a32 dk p1 p2 uu ks bs c0s pth c1s Ps Qs Ys : ℝ) (ha2 : 0 < a2) (ha31 : 0 < a31)
    (ha32 : 0 < a32) (hdk : 0 < dk) (hp1 : 0 < p1) (hp2 : 0 < p2) (huu : 0 < uu)
    (hne : Qs ≠ 0) (eks : ks = a31 + dk) (ebs : bs = ks * (p2 - a2 - p1))
    (ec0s : c0s = p1 * (p2 + a31 + a32 + ks)) (epth : pth = a2 * (ks + a31 + a32) / dk)
    (ec1s : c1s = dk * (p2 - pth) - p1 * (p2 + a31 + a32 + 2 * ks))
    (ePs : Ps = c0s + c1s * uu - bs * uu ^ 2) (eQs : Qs = p2 + a31 + a32 + ks * (1 - uu))
    (eYs : Ys = p2 * uu / Qs) :
    (p1 * (1 - uu) - a2 * (uu - Ys) - a31 * Ys + (a31 + dk) * (1 - uu) * Ys) * Qs = Ps := by
  subst eYs eQs ePs ec1s epth ec0s ebs eks
  grind

/-- At an excited fraction of 1, the quadratic Ps takes the value −(a2·(a31 + a32) + p2·a31). -/
theorem steady_state_quadratic_at_full_excitation (a2 a31 a32 dk p1 p2 : ℝ) (ha2 : 0 < a2) (ha31 : 0 < a31) (ha32 : 0 < a32) (hdk : 0 < dk)
    (hp1 : 0 < p1) (hp2 : 0 < p2) :
    p1 * (p2 + a31 + a32 + (a31 + dk)) + (dk * (p2 - a2 * (a31 + dk + a31 + a32) / dk) - p1 * (p2 + a31 + a32 + 2 * (a31 + dk))) * 1 - (a31 + dk) * (p2 - a2 - p1) * 1 ^ 2 = -(a2 * (a31 + a32) + p2 * a31) := by
  field_simp
  ring

/-- The square of the derivative of Ps with respect to the excited fraction equals c1s² + 4·bs·c0s − 4·bs·Ps. -/
theorem sq_deriv_steady_state_quadratic (a2 a31 a32 dk p1 p2 uu ks bs c0s pth c1s Ps : ℝ) (ha2 : 0 < a2) (ha31 : 0 < a31)
    (ha32 : 0 < a32) (hdk : 0 < dk) (hp1 : 0 < p1) (hp2 : 0 < p2) (huu : 0 < uu)
    (eks : ks = a31 + dk) (ebs : bs = ks * (p2 - a2 - p1))
    (ec0s : c0s = p1 * (p2 + a31 + a32 + ks)) (epth : pth = a2 * (ks + a31 + a32) / dk)
    (ec1s : c1s = dk * (p2 - pth) - p1 * (p2 + a31 + a32 + 2 * ks))
    (ePs : Ps = c0s + c1s * uu - bs * uu ^ 2) :
    (deriv (fun uu ↦ p1 * (p2 + a31 + a32 + (a31 + dk)) + (dk * (p2 - a2 * (a31 + dk + a31 + a32) / dk) - p1 * (p2 + a31 + a32 + 2 * (a31 + dk))) * uu - (a31 + dk) * (p2 - a2 - p1) * uu ^ 2) uu) ^ 2 = c1s ^ 2 + 4 * bs * c0s - 4 * bs * Ps := by
  subst ePs ec1s epth ec0s ebs eks
  have hder : HasDerivAt (fun uu ↦ p1 * (p2 + a31 + a32 + (a31 + dk)) + (dk * (p2 - a2 * (a31 + dk + a31 + a32) / dk) - p1 * (p2 + a31 + a32 + 2 * (a31 + dk))) * uu - (a31 + dk) * (p2 - a2 - p1) * uu ^ 2) _ uu :=
    (((hasDerivAt_id' _).const_mul (dk * (p2 - a2 * (a31 + dk + a31 + a32) / dk) - p1 * (p2 + a31 + a32 + 2 * (a31 + dk)))).const_add (p1 * (p2 + a31 + a32 + (a31 + dk)))).fun_sub (((hasDerivAt_id' _).fun_pow 2).const_mul ((a31 + dk) * (p2 - a2 - p1)))
  rw [hder.deriv]
  ring

/-- The threshold pump rate exceeds the decay rate of level 2 by a2·(2·a31 + a32)/dk. -/
theorem threshold_sub_level_two_decay_rate (a2 a31 a32 dk ks pth : ℝ) (ha2 : 0 < a2) (ha31 : 0 < a31) (ha32 : 0 < a32)
    (hdk : 0 < dk) (eks : ks = a31 + dk) (epth : pth = a2 * (ks + a31 + a32) / dk) :
    pth - a2 = a2 * (2 * a31 + a32) / dk := by
  subst epth eks
  field_simp
  ring

end RateEquationsAndThresholdOfPhoton
